import Mathlib

/-!
# Stress and free energy of grain growth in a film on a rigid substrate

A rigid substrate holds an elastic film at fixed in-plane size while its grains grow at constant temperature. The grains are square columns through the film thickness, and the film is stress-free at the initial grain side length s0. The side length after growth is s, and x is the reciprocal of the current side length. Each boundary adds the excess width w, a length normal to the boundary, to a row of lattice planes. The boundary free energy per area is g, and m is the biaxial modulus, the ratio of stress to strain under equal in-plane strains with a free top face. Both w and g are independent of grain size and stress. The free energy per volume, ux, is the sum of the boundary term 2·g·x and the elastic term m·w²·(1/s0 − x)².
-/

open Real

namespace StressAndFreeEnergyOfGrain

/-- The derivative of the in-plane elastic strain with respect to the excess width w, taken at w = 0, is 1/s0 − 1/s. -/
theorem deriv_strain_excess_width_at_zero (s s0 : ℝ) (hs : 0 < s) (hs0 : 0 < s0) (hne : 1 - 0 * (1 / s0 - 1 / s) ≠ 0) :
    deriv (fun w ↦ 1 / (1 - w * (1 / s0 - 1 / s)) - 1) 0 = 1 / s0 - 1 / s := by
  have hder : HasDerivAt (fun w ↦ 1 / (1 - w * (1 / s0 - 1 / s)) - 1) _ 0 :=
    ((hasDerivAt_const _ 1).fun_div (((hasDerivAt_id' _).mul_const (1 / s0 - 1 / s)).const_sub 1) (by positivity)).sub_const 1
  rw [hder.deriv]
  ring

/-- The free energy per volume equals a square term in x, centred at 1/s0 − g/(m·w²), plus a part that does not depend on x. -/
theorem free_energy_complete_square (s0 w g m x ux : ℝ) (hs0 : 0 < s0) (hw : 0 < w) (hg : 0 < g) (hm : 0 < m) (hx : 0 < x)
    (eux : ux = 2 * g * x + m * w ^ 2 * (1 / s0 - x) ^ 2) :
    ux = m * w ^ 2 * (x - 1 / s0 + g / (m * w ^ 2)) ^ 2 + 2 * g / s0 - g ^ 2 / (m * w ^ 2) := by
  subst eux
  field_simp
  ring

/-- Half the derivative of the free energy per volume with respect to x, which is the free energy change per boundary area, equals g minus w times the film stress m·w·(1/s0 − x). -/
theorem deriv_free_energy_per_boundary_area (s0 w g m x : ℝ) (hs0 : 0 < s0) (hw : 0 < w) (hg : 0 < g) (hm : 0 < m) (hx : 0 < x) :
    deriv (fun x ↦ 2 * g * x + m * w ^ 2 * (1 / s0 - x) ^ 2) x / 2 = g - w * m * w * (1 / s0 - x) := by
  have hder : HasDerivAt (fun x ↦ 2 * g * x + m * w ^ 2 * (1 / s0 - x) ^ 2) _ x :=
    ((hasDerivAt_id' _).const_mul (2 * g)).fun_add ((((hasDerivAt_id' _).const_sub (1 / s0)).fun_pow 2).const_mul (m * w ^ 2))
  rw [hder.deriv]
  ring

/-- The free energy per volume of the initial film minus that of the film without boundaries equals the initial boundary energy 2·g/s0 times the factor 1 − m·w²/(2·g·s0). -/
theorem initial_sub_boundary_free_energy (s0 w g m : ℝ) (hs0 : 0 < s0) (hw : 0 < w) (hg : 0 < g) (hm : 0 < m) :
    2 * g / s0 - m * w ^ 2 / s0 ^ 2 = 2 * g / s0 * (1 - m * w ^ 2 / (2 * g * s0)) := by
  field_simp

end StressAndFreeEnergyOfGrain
